import Mathlib

/-!
# Net rate of a reversible binding step after a temperature jump

In an ideal dilute solution, the reversible step A + B ⇌ C obeys mass action, for example when a copper(II) ammine complex binds a further ammonia. The temperature jumps suddenly and then stays constant. kf is the forward rate constant at the new temperature, and the backward one is kf divided by the new equilibrium constant. Net rates are per volume.

In the first theorem, Ko and Kn are the equilibrium constants at the old and new temperatures. ca and cb are the concentrations of A and B just after the jump, when the composition is still the old equilibrium and C has the concentration Ko · ca · cb.

In the other theorems, ca, cb and cc are the concentrations of A, B and C in the equilibrium at the new temperature, where the exchange rate is kf · ca · cb. xa and xc are the variable concentrations of A and C.
-/

open Real

namespace NetRateOfAReversibleBinding

/-- Just after the jump, the net rate of the step equals its forward rate times one minus the ratio of the old to the new equilibrium constant. -/
theorem net_rate_just_after_temperature_jump (kf ca cb Kn Ko : ℝ) (hkf : 0 < kf) (hca : 0 < ca) (hcb : 0 < cb) (hKn : 0 < Kn)
    (hKo : 0 < Ko) :
    kf * ca * cb - kf / Kn * (Ko * ca * cb) = kf * ca * cb * (1 - Ko / Kn) := by
  ring

/-- With B and C held at their equilibrium concentrations, the derivative of the net rate with respect to the concentration of A, taken at equilibrium, is the exchange rate divided by the equilibrium concentration of A. -/
theorem deriv_net_rate_wrt_reactant_at_equilibrium (kf ca cb cc : ℝ) (hkf : 0 < kf) (hca : 0 < ca) (hcb : 0 < cb) (hcc : 0 < cc) :
    deriv (fun xa ↦ kf * (xa * cb - cc * ca * cb / cc)) ca = kf * ca * cb / ca := by
  have hder : HasDerivAt (fun xa ↦ kf * (xa * cb - cc * ca * cb / cc)) _ ca :=
    (((hasDerivAt_id' _).mul_const cb).sub_const (cc * ca * cb / cc)).const_mul kf
  rw [hder.deriv]
  field_simp

/-- With A and B held at their equilibrium concentrations, the derivative of the net rate with respect to the concentration of C, taken at equilibrium, is minus the exchange rate divided by the equilibrium concentration of C. -/
theorem deriv_net_rate_wrt_product_at_equilibrium (kf ca cb cc : ℝ) (hkf : 0 < kf) (hca : 0 < ca) (hcb : 0 < cb) (hcc : 0 < cc) :
    deriv (fun xc ↦ kf * (ca * cb - xc * ca * cb / cc)) cc = (-kf) * ca * cb / cc := by
  have hder : HasDerivAt (fun xc ↦ kf * (ca * cb - xc * ca * cb / cc)) _ cc :=
    (((((hasDerivAt_id' _).mul_const ca).mul_const cb).div_const cc).const_sub (ca * cb)).const_mul kf
  rw [hder.deriv]
  ring

end NetRateOfAReversibleBinding
